import Mathlib

/-!
# Weibull slope and lifetime of a gate oxide with Gaussian thickness fluctuations

A gate oxide consists of N columns of cubic cells and breaks down when one column is fully defective. By time ts each cell is independently defective with probability p = (ts/taus)^als, for positive constants als, taus. With Ls = −ln p = als·ln(taus/ts), a column of real height x (in cells) fails with probability exp(−Ls·x). Heights are independent and follow a Gaussian of mean ns and standard deviation ss, cut off at one cell.

For failed device fraction F, the Weibull ordinate is W = ln(−ln(1−F)), with slope β = dW/d(ln ts). When column failures are rare and ns − ss²·Ls lies many standard deviations above the cut, Λ = ln N − W ≈ ns·Ls − ss²·Ls²/2 and β ≈ als·(ns − ss²·Ls); these expressions are taken as given. LT and LP are Ls at a test point and a product point.
-/

open Real

namespace WeibullSlopeAndLifetimeOfA

/-- The derivative of Ls = als·ln(taus/ts) with respect to ln ts, written as ts times the derivative with respect to ts, equals −als. -/
theorem log_time_derivative_of_neg_log_defect_probability (als ts taus : ℝ) (hals : 0 < als) (hts : 0 < ts) (htaus : 0 < taus) :
    ts * deriv (fun ts ↦ als * log (taus / ts)) ts = -als := by
  have hder : HasDerivAt (fun ts ↦ als * log (taus / ts)) _ ts :=
    (((hasDerivAt_const _ taus).fun_div (hasDerivAt_id' _) (by positivity)).log (by positivity)).const_mul als
  rw [hder.deriv]
  field_simp
  ring

/-- The exponent of the Gaussian height weight times the column failure probability equals the exponent of a Gaussian of the same width centred at ns − ss²·Ls, plus the height-independent term −ns·Ls + ss²·Ls²/2. -/
theorem failed_column_exponent_complete_square (x ns ss Ls : ℝ) (hx : 0 < x) (hns : 0 < ns) (hss : 0 < ss) (hLs : 0 < Ls) :
    (-(x - ns) ^ 2) / (2 * ss ^ 2) - Ls * x = (-(x - (ns - ss ^ 2 * Ls)) ^ 2) / (2 * ss ^ 2) - ns * Ls + ss ^ 2 * Ls ^ 2 / 2 := by
  field_simp
  ring

/-- The unnormalised density of failed columns, exp(−(x − ns)²/(2·ss²) − Ls·x), has a derivative with respect to the height x equal to −((x − ns)/ss² + Ls) times itself. -/
theorem failed_column_density_height_derivative (x ns ss Ls : ℝ) (hx : 0 < x) (hns : 0 < ns) (hss : 0 < ss) (hLs : 0 < Ls) :
    deriv (fun x ↦ exp ((-(x - ns) ^ 2) / (2 * ss ^ 2) - Ls * x)) x = (-((x - ns) / ss ^ 2 + Ls)) * exp ((-(x - ns) ^ 2) / (2 * ss ^ 2) - Ls * x) := by
  have hder : HasDerivAt (fun x ↦ exp ((-(x - ns) ^ 2) / (2 * ss ^ 2) - Ls * x)) _ x :=
    (((((hasDerivAt_id' _).sub_const ns).fun_pow 2).fun_neg.div_const (2 * ss ^ 2)).fun_sub ((hasDerivAt_id' _).const_mul Ls)).exp
  rw [hder.deriv]
  ring

/-- The square of the shifted centre ns − ss²·Ls of the failed-column heights equals ns² − 2·ss²·Λ, where Λ stands for ns·Ls − ss²·Ls²/2. -/
theorem shifted_centre_squared_in_terms_of_lambda (ns ss Ls : ℝ) (hns : 0 < ns) (hss : 0 < ss) (hLs : 0 < Ls) :
    (ns - ss ^ 2 * Ls) ^ 2 = ns ^ 2 - 2 * ss ^ 2 * (ns * Ls - ss ^ 2 * Ls ^ 2 / 2) := by
  ring

/-- Let ΔΛ be the value of ns·Ls − ss²·Ls²/2 at LP minus its value at LT, and let the test slope β_T = als·(ns − ss²·LT) be nonzero. Then (LP − LT)/als − ΔΛ/β_T, the logarithm of the ratio of the straight-line projected lifetime to the model lifetime at the product point, equals ss²·(LP − LT)²/(2·β_T). -/
theorem log_ratio_of_straight_line_projection_to_model_lifetime (ns ss als LT LP : ℝ) (hns : 0 < ns) (hss : 0 < ss) (hals : 0 < als) (hLT : 0 < LT)
    (hLP : 0 < LP) (hne : als * (ns - ss ^ 2 * LT) ≠ 0)
    (hne1 : 2 * als * (ns - ss ^ 2 * LT) ≠ 0) :
    (LP - LT) / als - (ns * LP - ss ^ 2 * LP ^ 2 / 2 - (ns * LT - ss ^ 2 * LT ^ 2 / 2)) / (als * (ns - ss ^ 2 * LT)) = ss ^ 2 * (LP - LT) ^ 2 / (2 * als * (ns - ss ^ 2 * LT)) := by
  grind

end WeibullSlopeAndLifetimeOfA
